import Mathlib

/-!
# Tension left in a bonded metal line after shear creep

A long circular metal line of radius a, bonded to an unbounded elastic matrix, cools from a stress-free state and creeps uniformly at constant volume. Small strains are counted from the freely contracted matrix; total axial strain is zero, tension positive.

e0 is the excess linear thermal contraction of the line. B and G are its bulk and shear moduli, Gm and lamM the matrix's shear modulus and first Lamé parameter; Ms = B + G/3 + Gm. The line's total transverse strain is et, or etg at axial creep strain g, where the mean stress is smg. The mean stress is sm0 before creep and sinf at creep strain gs, where axial and radial stress are equal; ratio is the surviving fraction. For linear viscous creep with shear viscosity eta, gt is the axial creep strain at time t, tau the time constant. Bn is the bulk modulus at Poisson ratio nu.
-/

open Real

namespace TensionLeftInABondedMetal

/-- For the radial displacement et·a²/r in the matrix at distance r from the axis, with zero axial strain, Hooke's law gives the radial stress −2·Gm·et at the interface r = a. -/
theorem interface_radial_stress_from_transverse_strain (a et Gm lamM : ℝ) (ha : 0 < a) (het : 0 < et) (hGm : 0 < Gm) (hlamM : 0 < lamM) :
    (lamM + 2 * Gm) * deriv (fun r ↦ et * a ^ 2 / r) a + lamM * (et * a ^ 2 / a) / a = (-2) * Gm * et := by
  have hder : HasDerivAt (fun r ↦ et * a ^ 2 / r) _ a :=
    (hasDerivAt_const _ (et * a ^ 2)).fun_div (hasDerivAt_id' _) (by positivity)
  rw [hder.deriv]
  field_simp
  ring

/-- With the transverse strain etg, the bulk modulus times the elastic volume strain of the line equals B·((G + 3·Gm)·e0 − G·g)/Ms. -/
theorem mean_stress_at_given_creep_strain (Gm G B e0 g Ms etg smg : ℝ) (hGm : 0 < Gm) (hG : 0 < G) (hB : 0 < B) (he0 : 0 < e0)
    (hg : 0 < g) (eMs : Ms = B + G / 3 + Gm)
    (eetg : etg = (-(3 * B * e0 + G * g)) / (2 * Ms))
    (esmg : smg = B * ((G + 3 * Gm) * e0 - G * g) / Ms) :
    B * (e0 - g + 2 * (etg + e0 + g / 2)) = smg := by
  subst esmg eetg eMs
  field_simp
  ring

/-- At the axial creep strain gs = B·e0/(B + Gm), the mean stress in the line equals 3·e0·B·Gm/(B + Gm). -/
theorem mean_stress_after_complete_shear_creep (Gm G B e0 gs sinf : ℝ) (hGm : 0 < Gm) (hG : 0 < G) (hB : 0 < B) (he0 : 0 < e0)
    (egs : gs = B * e0 / (B + Gm)) (esinf : sinf = 3 * e0 * B * Gm / (B + Gm)) :
    B * ((G + 3 * Gm) * e0 - G * gs) / (B + G / 3 + Gm) = sinf := by
  subst esinf egs
  field_simp
  ring

/-- The creep strain gs·(1 − exp(−t/tau)) has a time derivative equal to the difference between axial and radial stress divided by 3·eta. -/
theorem exponential_creep_satisfies_viscous_law (Gm G B e0 t eta gs Ms tau gt : ℝ) (hGm : 0 < Gm) (hG : 0 < G) (hB : 0 < B)
    (he0 : 0 < e0) (ht : 0 < t) (heta : 0 < eta) (egs : gs = B * e0 / (B + Gm))
    (eMs : Ms = B + G / 3 + Gm) (etau : tau = eta * Ms / (G * (B + Gm)))
    (egt : gt = gs * (1 - exp ((-t) / tau))) :
    deriv (fun t ↦ B * e0 / (B + Gm) * (1 - exp ((-t) / (eta * (B + G / 3 + Gm) / (G * (B + Gm)))))) t = 3 * G * (B * e0 - (B + Gm) * gt) / (B + G / 3 + Gm) / (3 * eta) := by
  subst egt etau eMs egs
  have hder : HasDerivAt (fun t ↦ B * e0 / (B + Gm) * (1 - exp ((-t) / (eta * (B + G / 3 + Gm) / (G * (B + Gm)))))) _ t :=
    (((hasDerivAt_id' _).fun_neg.div_const (eta * (B + G / 3 + Gm) / (G * (B + Gm)))).exp.const_sub 1).const_mul (B * e0 / (B + Gm))
  rw [hder.deriv]
  field_simp
  ring

/-- When the creep strain follows gs·(1 − exp(−t/tau)), the mean stress at time t is sinf + (sm0 − sinf)·exp(−t/tau). -/
theorem mean_stress_relaxes_exponentially (Gm G B e0 t eta gs Ms tau gt sinf sm0 : ℝ) (hGm : 0 < Gm) (hG : 0 < G) (hB : 0 < B)
    (he0 : 0 < e0) (ht : 0 < t) (heta : 0 < eta) (egs : gs = B * e0 / (B + Gm))
    (eMs : Ms = B + G / 3 + Gm) (etau : tau = eta * Ms / (G * (B + Gm)))
    (egt : gt = gs * (1 - exp ((-t) / tau))) (esinf : sinf = 3 * e0 * B * Gm / (B + Gm))
    (esm0 : sm0 = B * e0 * (G + 3 * Gm) / Ms) :
    B * ((G + 3 * Gm) * e0 - G * gt) / (B + G / 3 + Gm) = sinf + (sm0 - sinf) * exp ((-t) / tau) := by
  subst esm0 esinf egt etau eMs egs
  field_simp
  ring

/-- The mean stress after complete shear creep, divided by the initial mean stress, equals 3·Gm·(B + G/3 + Gm)/((B + Gm)·(G + 3·Gm)). -/
theorem surviving_fraction_of_initial_mean_stress (Gm G B e0 ratio sinf Ms sm0 : ℝ) (hGm : 0 < Gm) (hG : 0 < G) (hB : 0 < B) (he0 : 0 < e0)
    (eratio : ratio = 3 * Gm * (B + G / 3 + Gm) / ((B + Gm) * (G + 3 * Gm)))
    (esinf : sinf = 3 * e0 * B * Gm / (B + Gm)) (eMs : Ms = B + G / 3 + Gm)
    (esm0 : sm0 = B * e0 * (G + 3 * Gm) / Ms) :
    sinf / sm0 = ratio := by
  subst esm0 eMs esinf eratio
  field_simp

/-- In the surviving fraction 3·Gm·(B + G/3 + Gm)/((B + Gm)·(G + 3·Gm)), the denominator exceeds the numerator by B·G. -/
theorem surviving_fraction_denominator_minus_numerator (Gm G B : ℝ) (hGm : 0 < Gm) (hG : 0 < G) (hB : 0 < B) :
    (B + Gm) * (G + 3 * Gm) - 3 * Gm * (B + G / 3 + Gm) = B * G := by
  ring

/-- For a line and a matrix with the same shear modulus G and Poisson ratio nu, the expression for the surviving fraction of the mean stress reduces to 9·(1 − nu)/(2·(5 − 4·nu)). -/
theorem surviving_fraction_for_equal_elastic_constants (G nu Bn : ℝ) (hG : 0 < G) (hnu : 0 < nu) (hne : 3 * (1 - 2 * nu) ≠ 0)
    (hne1 : (Bn + G) * (G + 3 * G) ≠ 0) (hne2 : 2 * (5 - 4 * nu) ≠ 0)
    (eBn : Bn = 2 * G * (1 + nu) / (3 * (1 - 2 * nu))) :
    3 * G * (Bn + G / 3 + G) / ((Bn + G) * (G + 3 * G)) = 9 * (1 - nu) / (2 * (5 - 4 * nu)) := by
  subst eBn
  grind

/-- The elastic volume strain sinf/B of the line and the relative decrease sinf/Gm in the cross-sectional area of its channel in the matrix add up to 3·e0. -/
theorem volume_balance_of_remaining_tension (Gm B e0 sinf : ℝ) (hGm : 0 < Gm) (hB : 0 < B) (he0 : 0 < e0)
    (esinf : sinf = 3 * e0 * B * Gm / (B + Gm)) :
    sinf / B + sinf / Gm = 3 * e0 := by
  subst esinf
  field_simp
  ring

end TensionLeftInABondedMetal
